import Mathlib

/-!
# Quantisation error of a pixel converter with two-valued read noise

A converter with equal steps of width w, without clipping, rounds a pixel signal plus independent read noise, both measured in electrons. The noise is +z or −z with equal probability, so z is the rms read noise. The signal's position within a step is uniformly distributed. For z ≤ w ≤ 2z, three output codes suffice, and the two possible readings differ by 2w in a central region of half-width a = z − w/2, and by w elsewhere. Averaged over a step, the mean squared error splits into a temporal part (the mean variance of the readings), w²/4 + 3aw/2, and a fixed-pattern part (the mean squared bias), (2/(3w))[a³ + (w/2 − a)³]. The theorems are algebraic identities that take these expressions as given. The allowed relative noise penalty is ep: the total noise may be at most (1 + ep)z.
-/

open Real

namespace QuantisationErrorOfAPixelConverter

/-- For positive w and z, with a = z − w/2 and hence w/2 − a = w − z, the fixed-pattern expression (2/(3w))[a³ + (w − z)³] equals w²/12 − aw/2 + a². -/
theorem fixed_pattern_part_expanded_in_half_width (w z : ℝ) (hw : 0 < w) (hz : 0 < z) :
    2 / (3 * w) * ((z - w / 2) ^ 3 + (w - z) ^ 3) = w ^ 2 / 12 - (z - w / 2) * w / 2 + (z - w / 2) ^ 2 := by
  field_simp
  ring

/-- With a = z − w/2, the temporal part w²/4 + 3aw/2 equals 3zw/2 − w²/2. -/
theorem temporal_part_in_step_and_read_noise (w z : ℝ) (hw : 0 < w) (hz : 0 < z) :
    w ^ 2 / 4 + 3 * (z - w / 2) * w / 2 = 3 * z * w / 2 - w ^ 2 / 2 := by
  ring

/-- With a = z − w/2, the fixed-pattern part w²/12 − aw/2 + a² equals z² − 3zw/2 + 7w²/12. -/
theorem fixed_pattern_part_in_step_and_read_noise (w z : ℝ) (hw : 0 < w) (hz : 0 < z) :
    w ^ 2 / 12 - (z - w / 2) * w / 2 + (z - w / 2) ^ 2 = z ^ 2 - 3 * z * w / 2 + 7 * w ^ 2 / 12 := by
  ring

/-- For a positive noise penalty ep, the allowed relative increase in variance, (1 + ep)² − 1, equals ep(2 + ep). -/
theorem allowed_relative_variance_increase_factored (ep : ℝ) (hep : 0 < ep) :
    (1 + ep) ^ 2 - 1 = ep * (2 + ep) := by
  ring

end QuantisationErrorOfAPixelConverter
